import Mathlib

/-!
# Algebraic steps in the tetrahedron integral of a linear energy denominator

An energy denominator D is real and linear on a tetrahedron of volume V in reciprocal space. These steps concern the principal-value integral of 1/D (the Rath–Freeman formula). The vertex values of D are xa, xb, xc, xd, distinct unless stated otherwise. Each vertex has a product P of its differences from the other three, for example Pa = (xa − xb)(xa − xc)(xa − xd). En is an energy level, and x is an energy or a further vertex value. The volume where D < En is N = −V Σ (En − xi)³/Pi, summed over vertices with value xi below En. Its derivative with respect to the energy is the density g. The plane D = En meets the line from vertex i to vertex d at the fraction τi = (En − xi)/(xd − xi). All free variables are assumed positive.
-/

open Real

namespace AlgebraicStepsInTheTetrahedronIntegral

/-- For distinct positive vertex values, 1/Pa + 1/Pb + 1/Pc = −1/Pd, so the four weights 1/P sum to zero. -/
theorem sum_of_inverse_difference_products_vanishes (xa xb xc xd : ℝ) (hxa : 0 < xa) (hxb : 0 < xb) (hxc : 0 < xc) (hxd : 0 < xd)
    (hne : (xa - xb) * (xa - xc) * (xa - xd) ≠ 0)
    (hne1 : (xb - xa) * (xb - xc) * (xb - xd) ≠ 0)
    (hne2 : (xc - xa) * (xc - xb) * (xc - xd) ≠ 0)
    (hne3 : (xd - xa) * (xd - xb) * (xd - xc) ≠ 0) :
    1 / ((xa - xb) * (xa - xc) * (xa - xd)) + 1 / ((xb - xa) * (xb - xc) * (xb - xd)) + 1 / ((xc - xa) * (xc - xb) * (xc - xd)) = (-1) / ((xd - xa) * (xd - xb) * (xd - xc)) := by
  grind

/-- For distinct positive vertex values, xa²/Pa + xb²/Pb + xc²/Pc = −xd²/Pd, so the squared vertex values weighted by 1/P sum to zero. -/
theorem weighted_sum_of_squared_vertex_values_vanishes (xa xb xc xd : ℝ) (hxa : 0 < xa) (hxb : 0 < xb) (hxc : 0 < xc) (hxd : 0 < xd)
    (hne : (xa - xb) * (xa - xc) * (xa - xd) ≠ 0)
    (hne1 : (xb - xa) * (xb - xc) * (xb - xd) ≠ 0)
    (hne2 : (xc - xa) * (xc - xb) * (xc - xd) ≠ 0)
    (hne3 : (xd - xa) * (xd - xb) * (xd - xc) ≠ 0) :
    xa ^ 2 / ((xa - xb) * (xa - xc) * (xa - xd)) + xb ^ 2 / ((xb - xa) * (xb - xc) * (xb - xd)) + xc ^ 2 / ((xc - xa) * (xc - xb) * (xc - xd)) = (-xd ^ 2) / ((xd - xa) * (xd - xb) * (xd - xc)) := by
  grind

/-- For distinct positive x, xc and xd, the difference 1/(x − xd) − 1/(x − xc), divided by xd − xc, equals 1/((x − xc)(x − xd)). -/
theorem divided_difference_of_reciprocals (xc xd x : ℝ) (hxc : 0 < xc) (hxd : 0 < xd) (hx : 0 < x) (hne : xd - xc ≠ 0)
    (hne1 : x - xd ≠ 0) (hne2 : x - xc ≠ 0) (hne3 : (x - xc) * (x - xd) ≠ 0) :
    (1 / (x - xd) - 1 / (x - xc)) / (xd - xc) = 1 / ((x - xc) * (x - xd)) := by
  field_simp
  ring

/-- For distinct positive vertex values and any positive energy En, the sum of (En − xi)³/Pi over all four vertices is −1. -/
theorem weighted_sum_of_cubed_energy_differences_eq_neg_one (xa xb xc xd En : ℝ) (hxa : 0 < xa) (hxb : 0 < xb) (hxc : 0 < xc) (hxd : 0 < xd)
    (hEn : 0 < En) (hne : (xa - xb) * (xa - xc) * (xa - xd) ≠ 0)
    (hne1 : (xb - xa) * (xb - xc) * (xb - xd) ≠ 0)
    (hne2 : (xc - xa) * (xc - xb) * (xc - xd) ≠ 0)
    (hne3 : (xd - xa) * (xd - xb) * (xd - xc) ≠ 0) :
    (En - xa) ^ 3 / ((xa - xb) * (xa - xc) * (xa - xd)) + (En - xb) ^ 3 / ((xb - xa) * (xb - xc) * (xb - xd)) + (En - xc) ^ 3 / ((xc - xa) * (xc - xb) * (xc - xd)) + (En - xd) ^ 3 / ((xd - xa) * (xd - xb) * (xd - xc)) = -1 := by
  grind

/-- For vertex values (−1, 1, 2, 4), whose first three products P are −30, 6 and −6, the three-term expression for g/V at an energy x between 2 and 4 equals (4 − x)²/10. The identity is stated for every positive x. -/
theorem example_density_on_top_interval_is_single_square (x : ℝ) (hx : 0 < x) :
    (-3) * ((x + 1) ^ 2 / (-30) + (x - 1) ^ 2 / 6 + (x - 2) ^ 2 / (-6)) = (4 - x) ^ 2 / 10 := by
  ring

/-- The polynomial 1 − (1 − x/xd)³, which is the volume fraction N/V at energies 0 < x < xd for vertex values (0, 0, 0, xd), has derivative 3/xd with respect to x at x = 0. -/
theorem volume_fraction_slope_at_zero_for_three_zero_vertices (xd : ℝ) (hxd : 0 < xd) :
    deriv (fun x ↦ 1 - (1 - x / xd) ^ 3) 0 = 3 / xd := by
  have hder : HasDerivAt (fun x ↦ 1 - (1 - x / xd) ^ 3) _ 0 :=
    ((((hasDerivAt_id' _).div_const xd).const_sub 1).fun_pow 3).const_sub 1
  rw [hder.deriv]
  ring

/-- The expressions τa, (1 − τa)τb and (1 − τa)(1 − τb)τc add up to 1 + (En − xd)³/Pd. When only xd lies above En, they are the volume fractions of the three tetrahedra into which the region D < En is split. -/
theorem three_piece_volume_fractions_sum (xa xb xc xd En : ℝ) (hxa : 0 < xa) (hxb : 0 < xb) (hxc : 0 < xc) (hxd : 0 < xd)
    (hEn : 0 < En) (hne : xd - xa ≠ 0) (hne1 : xd - xb ≠ 0) (hne2 : xd - xc ≠ 0)
    (hne3 : (xd - xa) * (xd - xb) * (xd - xc) ≠ 0) :
    (En - xa) / (xd - xa) + (1 - (En - xa) / (xd - xa)) * (En - xb) / (xd - xb) + (1 - (En - xa) / (xd - xa)) * (1 - (En - xb) / (xd - xb)) * (En - xc) / (xd - xc) = 1 + (En - xd) ^ 3 / ((xd - xa) * (xd - xb) * (xd - xc)) := by
  field_simp
  ring

end AlgebraicStepsInTheTetrahedronIntegral
